import Mathlib

/-!
# Point-charge electrostatics of a dihydrogen bond: the collinear energy factor and two distance derivatives

A contact M–H···H–X carries fixed point charges +q₁, −q₁, +q₂, −q₂ in this order, in vacuum. Here a > 0 is the M–H bond length, b > 0 the H–X bond length, and D > 0 the distance from the hydrogen of M–H to a charge of H–X. When D is the H···H gap, the collinear interaction energy is −kS, with k = q₁q₂/(4πε₀) and S = 1/D − 1/(D+a) − 1/(D+b) + 1/(D+a+b).

Define h(D) = 1/(D(D+a)) and g(D) = D/(D+a)³. Bending M–H by a small angle θ about its hydrogen, at fixed lengths, changes the inverse distance from M to the charge at D by a·g(D)·θ²/2 to leading order. The derivatives of g and h, taken with respect to D at fixed a, serve to compare the energy of bending with the collinear attraction.
-/

open Real

namespace PointChargeElectrostaticsOfADihydrogen

/-- For the collinear contact with H···H gap D, the signed sum S of the four inverse distances between the charges of the two bonds equals a·[h(D) − h(D+b)], where h(D) = 1/(D(D+a)). -/
theorem collinear_energy_factor_eq_bond_length_mul_difference (a b D : ℝ) (ha : 0 < a) (hb : 0 < b) (hD : 0 < D) :
    1 / D - 1 / (D + a) - 1 / (D + b) + 1 / (D + a + b) = a * (1 / (D * (D + a)) - 1 / ((D + b) * (D + a + b))) := by
  field_simp
  ring

/-- The function g(D) = D/(D+a)³, which enters the quadratic bending correction, has derivative −(2D − a)/(D+a)⁴ with respect to the distance D, for positive a and D. -/
theorem deriv_bending_distance_function (a D : ℝ) (ha : 0 < a) (hD : 0 < D) :
    deriv (fun D ↦ D / (D + a) ^ 3) D = (-(2 * D - a)) / (D + a) ^ 4 := by
  have hder : HasDerivAt (fun D ↦ D / (D + a) ^ 3) _ D :=
    (hasDerivAt_id' _).fun_div (((hasDerivAt_id' _).add_const a).fun_pow 3) (by positivity)
  rw [hder.deriv]
  field_simp
  ring

/-- The function h(D) = 1/(D(D+a)), which enters the collinear energy, has derivative −(2D + a)/(D²(D+a)²) with respect to the distance D, for positive a and D. -/
theorem deriv_collinear_distance_function (a D : ℝ) (ha : 0 < a) (hD : 0 < D) :
    deriv (fun D ↦ 1 / (D * (D + a))) D = (-(2 * D + a)) / (D ^ 2 * (D + a) ^ 2) := by
  have hder : HasDerivAt (fun D ↦ 1 / (D * (D + a))) _ D :=
    (hasDerivAt_const _ 1).fun_div ((hasDerivAt_id' _).fun_mul ((hasDerivAt_id' _).add_const a)) (by positivity)
  rw [hder.deriv]
  ring

end PointChargeElectrostaticsOfADihydrogen
